import Mathlib

/-!
# London vortex: carrier counting in the penetration depth and the pair speed near the axis

A straight, static vortex lies in an infinite, homogeneous, isotropic superconductor, described by the London model in SI units. Outside a core of radius ξ, the condensate has a constant density ns of pairs, each of mass ms and charge −qs, so qs = 2e is the magnitude of the pair charge. The symbol mus is the vacuum permeability μ₀, hb is the reduced Planck constant ħ, and rs is the distance from the vortex axis. All these quantities are positive.

The penetration depth λ is given by λ² = ms/(mus·ns·qs²), and the flux quantum is Φ₀ = h/2e = 2π·hb/qs. For ξ ≪ rs ≪ λ, the current density of the elementary vortex is approximately j = Φ₀/(2π·mus·λ²·rs); this form is taken as given. The pair speed is j/(qs·ns).
-/

open Real

namespace LondonVortexCarrierCountingInThe

/-- Counting electrons instead of pairs doubles the density and halves the charge and the mass. This leaves unchanged the combination ns·qs²/ms that sets the penetration depth. -/
theorem density_charge_sq_over_mass_same_for_electrons_and_pairs (ns qs ms : ℝ) (hns : 0 < ns) (hqs : 0 < qs) (hms : 0 < ms) :
    2 * ns * (qs / 2) ^ 2 / (ms / 2) = ns * qs ^ 2 / ms := by
  ring

/-- The near-axis form of the current density, Φ₀/(2π·mus·λ²·rs) with Φ₀ = 2π·hb/qs and λ² = ms/(mus·ns·qs²), divided by qs·ns, gives the pair speed hb/(ms·rs). -/
theorem near_axis_pair_speed_eq_hbar_over_mass_radius (rs mus ns qs ms hb : ℝ) (hrs : 0 < rs) (hmus : 0 < mus) (hns : 0 < ns) (hqs : 0 < qs)
    (hms : 0 < ms) (hhb : 0 < hb) :
    2 * π * hb / qs / (2 * π * mus * (ms / (mus * ns * qs ^ 2)) * rs) / (qs * ns) = hb / (ms * rs) := by
  field_simp

end LondonVortexCarrierCountingInThe
